import Mathlib

/-!
# Threshold shift of a memory cell after uniform cycling and a bake

A memory cell is cycled uniformly for a time a and then baked for a time b at the same temperature. Starting from empty traps, cycling stores electrons at a constant rate; the bake stores none. Each electron raises the threshold voltage equally and escapes independently at a rate lam (λ) set by its trap level.

For one level, A is the threshold rise that all electrons supplied to it would cause without escape, and t is the time since cycling began. The level's contribution v to the threshold obeys dv/dt = A/a − lam·v during cycling.

For a flat band of levels with weight K per unit of ln λ, the fall ΔV of the threshold during the bake is given by ΔV/K = ln(1 + b/a) + (b/a)·ln(1 + a/b). In the theorems, log is the natural logarithm and all variables are positive.
-/

open Real

namespace ThresholdShiftOfAMemoryCell

/-- The single-level contribution v(t) = A·(1 − exp(−lam·t))/(lam·a) satisfies the rate equation of cycling, dv/dt = A/a − lam·v. -/
theorem single_level_filling_satisfies_rate_equation (lam a t A : ℝ) (hlam : 0 < lam) (ha : 0 < a) (ht : 0 < t) (hA : 0 < A) :
    deriv (fun t ↦ A * (1 - exp ((-lam) * t)) / (lam * a)) t = A / a - lam * A * (1 - exp ((-lam) * t)) / (lam * a) := by
  have hder : HasDerivAt (fun t ↦ A * (1 - exp ((-lam) * t)) / (lam * a)) _ t :=
    ((((hasDerivAt_id' _).const_mul (-lam)).exp.const_sub 1).const_mul A).div_const (lam * a)
  rw [hder.deriv]
  field_simp
  ring

/-- At fixed cycling time a, the derivative of the flat-band expression ΔV/K = ln(1 + b/a) + (b/a)·ln(1 + a/b) with respect to the bake time b is ln(1 + a/b)/a. -/
theorem flat_band_shift_derivative_in_bake_time (a b : ℝ) (ha : 0 < a) (hb : 0 < b) :
    deriv (fun b ↦ log (1 + b / a) + b / a * log (1 + a / b)) b = log (1 + a / b) / a := by
  have hder : HasDerivAt (fun b ↦ log (1 + b / a) + b / a * log (1 + a / b)) _ b :=
    ((((hasDerivAt_id' _).div_const a).const_add 1).log (by positivity)).fun_add (((hasDerivAt_id' _).div_const a).fun_mul ((((hasDerivAt_const _ a).fun_div (hasDerivAt_id' _) (by positivity)).const_add 1).log (by positivity)))
  rw [hder.deriv]
  field_simp
  ring

end ThresholdShiftOfAMemoryCell
